import Mathlib

/-!
# Strong-coupling polaron: Gaussian energy and phonon-cloud mass

An electron of band mass m in a polar crystal interacts with dispersionless longitudinal optical phonons through the Fröhlich coupling. The strong-coupling premise is a product of an electron function ψ and a coherent phonon state. The coupling constant is al = e²/(ħε*) · √(m/(2ħω)). The energy is taken for a Gaussian density |ψ|² proportional to exp(−β²r²), with energies in units of ħω and lengths in units of √(ħ/(mω)). The mass of the phonon cloud is taken for a spherical density in slow uniform motion, in Gaussian units. There w is the angular frequency ω of the phonons, h1 is ħ, e2 is the squared electron charge e², and es is ε*, defined by 1/ε* = 1/ε∞ − 1/ε0 with the high-frequency and static relative permittivities.
-/

open Real

namespace StrongCouplingPolaronGaussianEnergyAnd

/-- At the inverse radius β = 2α/(3√π), the Gaussian polaron energy 3β²/4 − αβ/√π equals −α²/(3π). -/
theorem gaussian_energy_at_given_inverse_radius (al : ℝ) (hal : 0 < al) :
    3 * (2 * al / (3 * √π)) ^ 2 / 4 - al * (2 * al / (3 * √π)) / √π = (-al ^ 2) / (3 * π) := by
  field_simp
  rw [Real.sq_sqrt (by positivity)]
  ring

/-- The factor 2ħ/(3ω) from the cloud's momentum, multiplied by the coupling factor 2πe²/(ε*ħω), equals 4πe²/(3ε*ω²). This is the coefficient of the integral of |ψ|⁴ in the cloud mass. -/
theorem cloud_mass_prefactor (w h1 e2 es : ℝ) (hw : 0 < w) (hh1 : 0 < h1) (he2 : 0 < e2) (hes : 0 < es) :
    2 * h1 / (3 * w) * 2 * π * e2 / (es * h1 * w) = 4 * π * e2 / (3 * es * w ^ 2) := by
  field_simp
  ring

end StrongCouplingPolaronGaussianEnergyAnd
